import Mathlib

/-!
# Screening and scattering by interface charge in a multivalley electron channel

A degenerate two-dimensional electron channel has one occupied subband with gv equal, isotropic, parabolic valleys and spin degeneracy 2. Singly charged centres of areal density Ni lie in the electron plane, between two dielectric half-spaces. They scatter electrons elastically within a valley. Screening is static, linear and of Thomas-Fermi form.

m is the effective mass, hb the reduced Planck constant, ec the elementary charge, En the Fermi energy and kf the Fermi wavenumber, measured from the valley centre. D = gv·m/(π·hb²) is the total density of states per area. kap is the vacuum permittivity times the mean relative permittivity of the half-spaces. q is the in-plane wavenumber, qTF = ec²·D/(2·kap) the Thomas-Fermi wavenumber, and Uq the in-plane Fourier component of an electron's potential energy due to one centre of charge +ec.
-/

open Real

namespace ScreeningAndScatteringByInterfaceCharge

/-- The derivative of the electron density per area with respect to the Fermi energy is the constant density of states D = gv·m/(π·hb²). -/
theorem deriv_electron_density_eq_density_of_states (gv m hb En D : ℝ) (hgv : 0 < gv) (hm : 0 < m) (hhb : 0 < hb) (hEn : 0 < En)
    (eD : D = gv * m / (π * hb ^ 2)) :
    deriv (fun En ↦ 2 * gv * π * (2 * m * En / hb ^ 2) / (4 * π ^ 2)) En = D := by
  subst eD
  have hder : HasDerivAt (fun En ↦ 2 * gv * π * (2 * m * En / hb ^ 2) / (4 * π ^ 2)) _ En :=
    ((((hasDerivAt_id' _).const_mul (2 * m)).div_const (hb ^ 2)).const_mul (2 * gv * π)).div_const (4 * π ^ 2)
  rw [hder.deriv]
  field_simp
  ring

/-- The screened potential energy Uq = −ec²/(2·kap·(q + qTF)) satisfies the interface condition in which the sheet charge is the centre's charge ec plus the induced electron charge ec·D·Uq. -/
theorem screened_potential_satisfies_sheet_charge_equation (gv m hb ec kap q D qTF Uq : ℝ) (hgv : 0 < gv) (hm : 0 < m) (hhb : 0 < hb) (hec : 0 < ec)
    (hkap : 0 < kap) (hq : 0 < q) (eD : D = gv * m / (π * hb ^ 2))
    (eqTF : qTF = ec ^ 2 * D / (2 * kap)) (eUq : Uq = (-ec ^ 2) / (2 * kap * (q + qTF))) :
    (-2) * kap * q * Uq / ec = ec + ec * D * Uq := by
  subst eUq eqTF eD
  field_simp
  ring

/-- The density of states times half the squared Fermi velocity hb·kf/m equals the electron density gv·kf²/(2π) divided by the effective mass. -/
theorem density_of_states_mul_half_fermi_velocity_sq (gv m hb kf D : ℝ) (hgv : 0 < gv) (hm : 0 < m) (hhb : 0 < hb) (hkf : 0 < kf)
    (eD : D = gv * m / (π * hb ^ 2)) :
    D * (hb * kf / m) ^ 2 / 2 = gv * kf ^ 2 / (2 * π * m) := by
  subst eD
  field_simp

/-- With the sine of the s-wave phase shift replaced by the phase shift π/(2·gv) itself, the phase-shift formula for the transport relaxation rate gives π²·hb·Ni/(gv²·m), the Born rate for strong screening. -/
theorem small_phase_shift_rate_eq_born_rate (gv m hb Ni : ℝ) (hgv : 0 < gv) (hm : 0 < m) (hhb : 0 < hb) (hNi : 0 < Ni) :
    4 * hb * Ni / m * (π / (2 * gv)) ^ 2 = π ^ 2 * hb * Ni / (gv ^ 2 * m) := by
  ring

end ScreeningAndScatteringByInterfaceCharge
